import Mathlib

/-!
# Stark effect in hydrogen 1s: the barrier wave function and the dispersion kernel

Hydrogen 1s is in a uniform field F along z (atomic units, nonrelativistic spinless electron, fixed nucleus). With energy E, put k=√(−2E), ε=F/k³, ρ=k(r−z), t=ερ and p=√(1−t), so p=1 at the origin. The tunneling factor φ(ρ) of the wave function obeys (ρφ′)′ + (b−ρ/4+ερ²/4)φ = 0, where primes mean d/dρ and the separation constant b is 1/2 at zero field. W0 and W1 are the coefficients in −φ′/φ = W0+εW1+… at fixed t. Integrating this expansion through order ε² gives the approximate barrier wave function, in which u stands for ε.

Assuming E is analytic in F² on a cut disc, a dispersion integral relates E to the decay width. In its kernel x/(x²−y²), x is the field strength integrated over and y is the actual field F.
-/

open Real

namespace StarkEffectInHydrogenSThe

/-- For p > 0 and p ≠ 1, the coefficients W0 = p/2 and W1 = −1/(4p²) − 1/(2p(1+p)) satisfy the first-order barrier equation 2·W0·W1 = −(dW0/dp)/(2p) + (W0 − 1/2)/(1 − p²). -/
theorem first_order_log_derivative_solves_barrier_equation (p W0 W1 : ℝ) (hp : 0 < p) (hne : 1 - p ^ 2 ≠ 0) (eW0 : W0 = p / 2)
    (eW1 : W1 = (-1) / (4 * p ^ 2) - 1 / (2 * p * (1 + p))) :
    2 * W0 * W1 = (-deriv (fun p ↦ p / 2) p) / (2 * p) + (W0 - 1 / 2) / (1 - p ^ 2) := by
  subst eW1 eW0
  have hder : HasDerivAt (fun p ↦ p / 2) _ p :=
    (hasDerivAt_id' _).div_const 2
  rw [hder.deriv]
  field_simp
  ring

/-- For every scaled field u > 0, the approximate barrier wave function 2/((1+p)√p) · exp[−(1−p³)/(3u) − u·S(p)], with S(p) = 35/24 − 5/(24p³) − 1/(2p²) − 1/(2p) − 1/(2(1+p)), equals 1 at the origin p = 1. -/
theorem barrier_wave_function_equals_one_at_origin (u : ℝ) (hu : 0 < u) :
    exp (log (2 / ((1 + 1) * √1)) - (1 - 1 ^ 3) / (3 * u) - u * (35 / 24 - 5 / (24 * 1 ^ 3) - 1 / (2 * 1 ^ 2) - 1 / (2 * 1) - 1 / (2 * (1 + 1)))) = 1 := by
  norm_num

/-- For distinct positive field strengths x and y, the dispersion kernel x/(x² − y²) equals 1/x + y²/x³ + y⁴/x⁵ plus the exact remainder y⁶/(x⁵(x² − y²)). -/
theorem dispersion_kernel_three_term_expansion_with_remainder (x y : ℝ) (hx : 0 < x) (hy : 0 < y) (hne : x ^ 2 - y ^ 2 ≠ 0) :
    x / (x ^ 2 - y ^ 2) = 1 / x + y ^ 2 / x ^ 3 + y ^ 4 / x ^ 5 + y ^ 6 * (1 / x ^ 5) / (x ^ 2 - y ^ 2) := by
  field_simp
  ring

end StarkEffectInHydrogenSThe
